import Mathlib

/-!
# Second-order quadrupole shift and powder edges of the NMR central transition

In a static powder, the central transition of a half-integer spin I ≥ 3/2 has the second-order quadrupole shift cf/ν₀, with Larmor frequency ν₀, quadrupole frequency ν_Q and c = [I(I+1)−3/4]ν_Q²/144. The traceless field-gradient tensor v, divided by its largest-magnitude principal value, has eigenvalues vX = −(1−η)/2, vY = −(1+η)/2 and 1 along X, Y, Z; xe is the asymmetry η. For the magnetic field's unit direction n, px is n_X², py is n_Y², 1−px−py is n_Z², xm is μ = n_Z, uu is u = n·v·n, and ss is s = n·v²·n. The orientation factor ff is f = 4(3+η²+9u²−12s).

Taken as given are the perturbation result 4c(|v₂|²−8|v₁|²)/ν₀ for the shift, where |v₁|² = s−u² and |v₂|² = 3+η²+u²−4s are the squared tensor components changing the magnetic quantum number by one and two, and the line's edges f₊ = (3+η)² and f₋ = −16(1+η).
-/

open Real

namespace SecondOrderQuadrupoleShiftAndPowder

/-- The squares of the three eigenvalues of the normalised field-gradient tensor sum to (3 + η²)/2. -/
theorem sum_sq_field_gradient_eigenvalues (xe vX vY : ℝ) (hxe : 0 < xe) (evX : vX = (-(1 - xe)) / 2) (evY : vY = (-(1 + xe)) / 2) :
    vX ^ 2 + vY ^ 2 + 1 = (3 + xe ^ 2) / 2 := by
  subst evY evX
  ring

/-- With |v₁|² = s − u² and |v₂|² = 3 + η² + u² − 4s, the combination 4(|v₂|² − 8|v₁|²) equals the orientation factor f = 4(3 + η² + 9u² − 12s). -/
theorem perturbation_terms_eq_orientation_factor (xe px py vX vY ss uu ff : ℝ) (hxe : 0 < xe) (hpx : 0 < px) (hpy : 0 < py)
    (evX : vX = (-(1 - xe)) / 2) (evY : vY = (-(1 + xe)) / 2)
    (ess : ss = px * vX ^ 2 + py * vY ^ 2 + (1 - px - py))
    (euu : uu = px * vX + py * vY + (1 - px - py))
    (eff : ff = 4 * (3 + xe ^ 2 + 9 * uu ^ 2 - 12 * ss)) :
    4 * (3 + xe ^ 2 + uu ^ 2 - 4 * ss - 8 * (ss - uu ^ 2)) = ff := by
  subst eff euu ess evY evX
  ring

/-- For η = 0 and a magnetic field in the XZ plane whose angle to Z has cosine μ, the orientation factor is −9(1 − μ²)(9μ² − 1). -/
theorem orientation_factor_axial_symmetry (xm : ℝ) (hxm : 0 < xm) :
    4 * (3 + 0 ^ 2 + 9 * ((1 - xm ^ 2) * ((-(1 - 0)) / 2) + 0 * ((-(1 + 0)) / 2) + (1 - (1 - xm ^ 2) - 0)) ^ 2 - 12 * ((1 - xm ^ 2) * ((-(1 - 0)) / 2) ^ 2 + 0 * ((-(1 + 0)) / 2) ^ 2 + (1 - (1 - xm ^ 2) - 0))) = (-9) * (1 - xm ^ 2) * (9 * xm ^ 2 - 1) := by
  ring

/-- Subtracting 4(3u − 1 + η)² − 16(1 + η) from the orientation factor f leaves 24 n_X² η(3 − η). -/
theorem orientation_factor_completed_square_remainder (xe px py vX vY ss uu ff : ℝ) (hxe : 0 < xe) (hpx : 0 < px) (hpy : 0 < py)
    (evX : vX = (-(1 - xe)) / 2) (evY : vY = (-(1 + xe)) / 2)
    (ess : ss = px * vX ^ 2 + py * vY ^ 2 + (1 - px - py))
    (euu : uu = px * vX + py * vY + (1 - px - py))
    (eff : ff = 4 * (3 + xe ^ 2 + 9 * uu ^ 2 - 12 * ss)) :
    ff - (4 * (3 * uu - 1 + xe) ^ 2 - 16 * (1 + xe)) = 24 * px * xe * (3 - xe) := by
  subst eff euu ess evY evX
  ring

/-- The difference f₊ − f₋ of the edge values (3 + η)² and −16(1 + η), which is the line's width in units of c/ν₀, equals 25 + 22η + η². -/
theorem difference_of_edge_factors (xe : ℝ) (hxe : 0 < xe) :
    (3 + xe) ^ 2 + 16 * (1 + xe) = 25 + 22 * xe + xe ^ 2 := by
  ring

/-- The sum f₊ + f₋ of the edge values (3 + η)² and −16(1 + η), which is twice the quadrupole shift of the edges' midpoint in units of c/ν₀, equals −(7 + 10η − η²). -/
theorem sum_of_edge_factors (xe : ℝ) (hxe : 0 < xe) :
    (3 + xe) ^ 2 - 16 * (1 + xe) = -(7 + 10 * xe - xe ^ 2) := by
  ring

end SecondOrderQuadrupoleShiftAndPowder
